import Mathlib

/-!
# Fundamental frequency of a travelling saw wire

A uniform, perfectly flexible saw wire runs at constant speed v through two guides a distance L apart, which hold it at zero transverse displacement. Displacements are small, the span touches no ingot, and gravity, damping and slurry mass are left out. Transverse waves travel at speed a = √(T/m) relative to the wire, where T is its tension and m its mass per length. For v < a, an observer at rest sees waves move at a + v downstream and a − v upstream, and the fundamental frequency is the reciprocal of the round-trip time between the guides. The factor r multiplies the wave speed a when the tension or the wire diameter is changed, with v and L held fixed.
-/

open Real

namespace FundamentalFrequencyOfATravellingSaw

/-- The reciprocal of the round-trip time L/(a + v) + L/(a − v) equals (a² − v²)/(2La), the fundamental frequency of the span. -/
theorem inv_round_trip_time_eq_fundamental_frequency (L v a : ℝ) (hL : 0 < L) (hv : 0 < v) (ha : 0 < a) (hne : L / (a + v) + L / (a - v) ≠ 0)
    (hne1 : a - v ≠ 0) :
    1 / (L / (a + v) + L / (a - v)) = (a ^ 2 - v ^ 2) / (2 * L * a) := by
  grind

/-- When the wave speed changes from a to ra at fixed wire speed and span, the ratio of the new fundamental frequency (a² replaced by (ra)² and a by ra in (a² − v²)/(2La)) to the old one is r(1 − v²/(ra)²)/(1 − v²/a²). -/
theorem frequency_ratio_of_scaled_wave_speed (L v a r : ℝ) (hL : 0 < L) (hv : 0 < v) (ha : 0 < a) (hr : 0 < r)
    (hne : (a ^ 2 - v ^ 2) / (2 * L * a) ≠ 0) (hne1 : 1 - v ^ 2 / a ^ 2 ≠ 0) :
    ((r * a) ^ 2 - v ^ 2) / (2 * L * r * a) / ((a ^ 2 - v ^ 2) / (2 * L * a)) = r * (1 - v ^ 2 / (r * a) ^ 2) / (1 - v ^ 2 / a ^ 2) := by
  field_simp

end FundamentalFrequencyOfATravellingSaw
